import Mathlib

/-!
# Charge sharing between a pinned photodiode and a floating diffusion

A transfer gate connects a pinned photodiode to a floating diffusion, which has been reset to a higher potential and disconnected. Both nodes have constant capacitances, electrons are conserved and their number is continuous, and the open gate has constant conductance g.

a and b are the capacitances of diode and floating diffusion, w is the potential of the empty diode, u the reset level, and q the positive elementary charge. M is the number of electrons in the diode before the gate opens, and t the time since then. lim = b(u − w)/q is the largest packet that can be transferred completely. ns = a(M − lim)/(a + b) is the electron number in the diode at which the two potentials are equal; for M > lim it is the retained number. tau = ab/(g(a + b)) is the time constant, and nt the number in the diode at time t, as long as it is not negative.
-/

open Real

namespace ChargeSharingBetweenAPinnedPhotodiode

/-- The electron number ns + (M − ns)·exp(−t/tau) changes at the rate −g/q times the potential of the floating diffusion minus that of the diode. -/
theorem exponential_decay_satisfies_transfer_rate_equation (a b u w q M g t lim ns tau nt : ℝ) (ha : 0 < a) (hb : 0 < b) (hu : 0 < u) (hw : 0 < w)
    (hq : 0 < q) (hM : 0 < M) (hg : 0 < g) (ht : 0 < t) (elim : lim = b * (u - w) / q)
    (ens : ns = (M - lim) * a / (a + b)) (etau : tau = a * b / (g * (a + b)))
    (ent : nt = ns + (M - ns) * exp ((-t) / tau)) :
    deriv (fun t ↦ (M - b * (u - w) / q) * a / (a + b) + (M - (M - b * (u - w) / q) * a / (a + b)) * exp ((-t) / (a * b / (g * (a + b))))) t = (-(g / q)) * (u - q * (M - nt) / b - (w - q * nt / a)) := by
  subst ent etau ens elim
  have hder : HasDerivAt (fun t ↦ (M - b * (u - w) / q) * a / (a + b) + (M - (M - b * (u - w) / q) * a / (a + b)) * exp ((-t) / (a * b / (g * (a + b))))) _ t :=
    (((hasDerivAt_id' _).fun_neg.div_const (a * b / (g * (a + b)))).exp.const_mul (M - (M - b * (u - w) / q) * a / (a + b))).const_add ((M - b * (u - w) / q) * a / (a + b))
  rw [hder.deriv]
  field_simp
  ring

/-- At time zero, the exponential expression for the electron number in the diode equals the initial packet M. -/
theorem electron_number_at_gate_opening_eq_packet (a b u w q M g : ℝ) (ha : 0 < a) (hb : 0 < b) (hu : 0 < u) (hw : 0 < w) (hq : 0 < q)
    (hM : 0 < M) (hg : 0 < g) :
    (M - b * (u - w) / q) * a / (a + b) + (M - (M - b * (u - w) / q) * a / (a + b)) * exp ((-0) / (a * b / (g * (a + b)))) = M := by
  norm_num

/-- When ns electrons remain in the diode, the potential of the floating diffusion has dropped by u − w plus q(M − lim)/(a + b). -/
theorem output_drop_with_retained_charge (a b u w q M lim ns : ℝ) (ha : 0 < a) (hb : 0 < b) (hu : 0 < u) (hw : 0 < w) (hq : 0 < q)
    (hM : 0 < M) (elim : lim = b * (u - w) / q) (ens : ns = (M - lim) * a / (a + b)) :
    q / b * (M - ns) = u - w + q * (M - lim) / (a + b) := by
  subst ens elim
  field_simp
  ring

/-- When the diode retains ns electrons, the derivative of the floating diffusion's potential drop with respect to the packet size M is q/(a + b). -/
theorem output_slope_with_retained_charge (a b u w q M : ℝ) (ha : 0 < a) (hb : 0 < b) (hu : 0 < u) (hw : 0 < w) (hq : 0 < q)
    (hM : 0 < M) :
    deriv (fun M ↦ q / b * (M - (M - b * (u - w) / q) * a / (a + b))) M = q / (a + b) := by
  have hder : HasDerivAt (fun M ↦ q / b * (M - (M - b * (u - w) / q) * a / (a + b))) _ M :=
    ((hasDerivAt_id' _).fun_sub ((((hasDerivAt_id' _).sub_const (b * (u - w) / q)).mul_const a).div_const (a + b))).const_mul (q / b)
  rw [hder.deriv]
  field_simp
  ring

/-- For an initial packet of lim·(2 + b/a) electrons, the number retained after the first settled transfer is exactly lim. -/
theorem packet_whose_remainder_equals_transfer_limit (a b u w q lim : ℝ) (ha : 0 < a) (hb : 0 < b) (hu : 0 < u) (hw : 0 < w) (hq : 0 < q)
    (elim : lim = b * (u - w) / q) :
    (lim * (2 + b / a) - b * (u - w) / q) * a / (a + b) = lim := by
  subst elim
  field_simp
  ring

end ChargeSharingBetweenAPinnedPhotodiode
